import Mathlib

/-!
# Two-site lattice gas with a pair interaction at fixed mean occupations

Two adsorption sites, each holding at most one atom, are in equilibrium with a gas reservoir; β = 1/(k_BT). Double occupation costs the extra energy λw (coupling constant λ, pair energy w); x = βλw and fm = e^(−x)−1. The prescribed mean occupations r1 and r2 are maintained by adjusting the site energies, unless stated otherwise. The probability of double occupation is p; q00 = 1−r1−r2+p, q10 = r1−p and q01 = r2−p are the probabilities that neither site, only site 1, and only site 2 is occupied. Sp = 1/q00+1/q10+1/q01+1/p.

Taken as given: with site activities z₁ and z₂, the grand partition function is 1+z₁+z₂+e^(−x)z₁z₂; the Boltzmann weights give p·q00 = e^(−x)·q10·q01; and the intrinsic free energy F obeys βF = (1−r1−r2)·ln(q00) + r1·ln(q10) + r2·ln(q01).
-/

open Real

namespace TwoSiteLatticeGasWithA

/-- The difference p·q00 − e^(−x)·q10·q01 between the two sides of the equilibrium condition equals the quadratic −fm·p² + (1 + fm·(r1 + r2))·p − (1 + fm)·r1·r2 in the pair probability p. -/
theorem pair_probability_condition_as_quadratic (r1 r2 p x fm : ℝ) (hr1 : 0 < r1) (hr2 : 0 < r2) (hp : 0 < p) (hx : 0 < x)
    (efm : fm = exp (-x) - 1) :
    p * (1 - r1 - r2 + p) - exp (-x) * (r1 - p) * (r2 - p) = (-fm) * p ^ 2 + (1 + fm * (r1 + r2)) * p - (1 + fm) * r1 * r2 := by
  subst efm
  ring

/-- At fixed mean occupations, the reduced coupling x, written as ln(q10·q01/(p·q00)), has derivative −Sp with respect to the pair probability p. -/
theorem deriv_reduced_coupling_wrt_pair_probability (r1 r2 p q00 q01 q10 Sp : ℝ) (hr1 : 0 < r1) (hr2 : 0 < r2) (hp : 0 < p) (hne : q00 ≠ 0)
    (hne1 : q10 ≠ 0) (hne2 : q01 ≠ 0) (hne3 : p * (1 - r1 - r2 + p) ≠ 0)
    (eq00 : q00 = 1 - r1 - r2 + p) (eq01 : q01 = r2 - p) (eq10 : q10 = r1 - p)
    (eSp : Sp = 1 / q00 + 1 / q10 + 1 / q01 + 1 / p) :
    deriv (fun p ↦ log ((r1 - p) * (r2 - p) / (p * (1 - r1 - r2 + p)))) p = -Sp := by
  subst eSp eq10 eq01 eq00
  have hder : HasDerivAt (fun p ↦ log ((r1 - p) * (r2 - p) / (p * (1 - r1 - r2 + p)))) _ p :=
    ((((hasDerivAt_id' _).const_sub r1).fun_mul ((hasDerivAt_id' _).const_sub r2)).fun_div ((hasDerivAt_id' _).fun_mul ((hasDerivAt_id' _).const_add (1 - r1 - r2))) hne3).log (by positivity)
  rw [hder.deriv]
  field_simp
  ring

/-- At fixed mean occupations, the reduced free energy βF has derivative −p·Sp with respect to the pair probability p. -/
theorem deriv_reduced_free_energy_wrt_pair_probability (r1 r2 p q00 q01 q10 Sp : ℝ) (hr1 : 0 < r1) (hr2 : 0 < r2) (hp : 0 < p) (hne : q00 ≠ 0)
    (hne1 : q10 ≠ 0) (hne2 : q01 ≠ 0) (eq00 : q00 = 1 - r1 - r2 + p) (eq01 : q01 = r2 - p)
    (eq10 : q10 = r1 - p) (eSp : Sp = 1 / q00 + 1 / q10 + 1 / q01 + 1 / p) :
    deriv (fun p ↦ (1 - r1 - r2) * log (1 - r1 - r2 + p) + r1 * log (r1 - p) + r2 * log (r2 - p)) p = (-p) * Sp := by
  subst eSp eq10 eq01 eq00
  have hder : HasDerivAt (fun p ↦ (1 - r1 - r2) * log (1 - r1 - r2 + p) + r1 * log (r1 - p) + r2 * log (r2 - p)) _ p :=
    (((((hasDerivAt_id' _).const_add (1 - r1 - r2)).log (by positivity)).const_mul (1 - r1 - r2)).fun_add ((((hasDerivAt_id' _).const_sub r1).log (by positivity)).const_mul r1)).fun_add ((((hasDerivAt_id' _).const_sub r2).log (by positivity)).const_mul r2)
  rw [hder.deriv]
  field_simp
  ring

/-- For independent sites, where p = r1·r2, the inverse of the sum Sp of the four reciprocal state probabilities equals r1·(1 − r1)·r2·(1 − r2). -/
theorem inverse_reciprocal_probability_sum_for_independent_sites (r1 r2 : ℝ) (hr1 : 0 < r1) (hr2 : 0 < r2)
    (hne : 1 / (1 - r1 - r2 + r1 * r2) + 1 / (r1 - r1 * r2) + 1 / (r2 - r1 * r2) + 1 / (r1 * r2) ≠ 0)
    (hne1 : 1 - r1 - r2 + r1 * r2 ≠ 0) (hne2 : r1 - r1 * r2 ≠ 0) (hne3 : r2 - r1 * r2 ≠ 0) :
    1 / (1 / (1 - r1 - r2 + r1 * r2) + 1 / (r1 - r1 * r2) + 1 / (r2 - r1 * r2) + 1 / (r1 * r2)) = r1 * (1 - r1) * r2 * (1 - r2) := by
  grind

/-- If the activities are left at z₁ = r1/(1 − r1) and z₂ = r2/(1 − r2), the values that give occupations r1 and r2 without interaction, the grand partition function at repulsive coupling x equals (1 + fm·r1·r2)/((1 − r1)·(1 − r2)). -/
theorem grand_partition_function_with_unadjusted_site_energies (r1 r2 x fm : ℝ) (hr1 : 0 < r1) (hr2 : 0 < r2) (hx : 0 < x) (hne : 1 - r1 ≠ 0)
    (hne1 : 1 - r2 ≠ 0) (hne2 : (1 - r1) * (1 - r2) ≠ 0) (efm : fm = exp (-x) - 1) :
    1 + r1 / (1 - r1) + r2 / (1 - r2) + exp (-x) * (r1 / (1 - r1)) * (r2 / (1 - r2)) = (1 + fm * r1 * r2) / ((1 - r1) * (1 - r2)) := by
  subst efm
  field_simp
  ring

end TwoSiteLatticeGasWithA
